import Mathlib

/-!
# Ion hopping in a glass: Coulomb barriers and Arrhenius slope

A cation in a silicate glass hops between neighbouring anions whose centres are lamb apart. At rest it touches one anion, on the line to the other, with its centre dd from that anion's centre. A cation and an anion at distance y have the Coulomb energy −C/y, with constant C > 0. The Coulomb barrier is the energy at the midpoint minus that at rest, counting either only the nearest anion or both.

For independent hops in a weak field, the conductivity σ at temperature T obeys σT = A exp(−B x). Here x = 1/T, B = E_a/k and A = n q² lamb² ν/(6k), with E_a the full hopping barrier, k Boltzmann's constant, n the number of mobile ions per volume, q their charge and ν the prefactor of the total hopping rate. A and B are taken as independent of temperature.
-/

open Real

namespace IonHoppingInAGlassCoulomb

/-- The Coulomb barrier with only the nearest anion counted, minus the barrier with both anions counted, is (lamb − 2 dd) / (lamb (lamb − dd)) in units of C. -/
theorem coulomb_barrier_nearest_anion_sub_both_anions (dd lamb : ℝ) (hdd : 0 < dd) (hlamb : 0 < lamb) (hne : lamb - dd ≠ 0)
    (hne1 : lamb * (lamb - dd) ≠ 0) :
    1 / dd - 2 / lamb - (1 / dd + 1 / (lamb - dd) - 4 / lamb) = (lamb - 2 * dd) / (lamb * (lamb - dd)) := by
  field_simp
  ring

/-- The derivative of ln(σT) with respect to inverse temperature is −B, for σT given by the Arrhenius law A exp(−B x) with positive A and B. -/
theorem arrhenius_slope_of_log_conductivity_times_temperature (x A B : ℝ) (hx : 0 < x) (hA : 0 < A) (hB : 0 < B) :
    deriv (fun x ↦ log (A * exp ((-B) * x))) x = -B := by
  have hder : HasDerivAt (fun x ↦ log (A * exp ((-B) * x))) _ x :=
    (((hasDerivAt_id' _).const_mul (-B)).exp.const_mul A).log (by positivity)
  rw [hder.deriv]
  field_simp

end IonHoppingInAGlassCoulomb
